import Mathlib

/-!
# Two interacting Bloch balls: algebraic steps that single out dimension three

Two systems each have the unit ball in ℝᵈ as state space, rotated by SO(d); d is its dimension. Joint states are fixed by local measurement statistics, and reversible maps must keep probabilities non-negative. Interaction generators are built from the antisymmetric rotation generators Aᵢⱼ and the symmetric matrices Bᵢ, which couple the normalisation component to Bloch component i. The rotational Casimir map has eigenvalue d − 1 on Bᵢ and 2(d − 2) on Aᵢⱼ.

For d ≥ 3, apply the two-qubit generator A₂₃⊗B₁ + B₁⊗A₂₃ for time t to a product state with unit Bloch vectors a and b. The outcomes a and −b then have probability (1 − cos t)/4 times the bracket (1 + a₁²)(b₂² + b₃²) − (a₂² + a₃²)(1 − b₁²). In the theorems, x1 is a₁ and y1 is b₁, the first components of these Bloch vectors.
-/

open Real

namespace TwoInteractingBlochBallsAlgebraicSteps

/-- For positive d, the Casimir eigenvalue d − 1 minus the Casimir eigenvalue 2(d − 2) equals 3 − d. -/
theorem casimir_eigenvalue_difference_eq_three_sub_dim (d : ℝ) (hd : 0 < d) :
    d - 1 - 2 * (d - 2) = 3 - d := by
  ring

/-- With a₂² + a₃² written as 1 − x1² and b₂² + b₃² as 1 − y1², as for unit vectors in three dimensions, the bracket in the probability of the outcomes a and −b equals 2·x1²·(1 − y1²). -/
theorem probability_bracket_simplifies_in_dimension_three (x1 y1 : ℝ) :
    (1 + x1 ^ 2) * (1 - y1 ^ 2) - (1 - x1 ^ 2) * (1 - y1 ^ 2) = 2 * x1 ^ 2 * (1 - y1 ^ 2) := by
  ring

end TwoInteractingBlochBallsAlgebraicSteps
